import Mathlib

/-!
# Depletion of trapped phosphorus in silicon autodoping

Silicon grows on a substrate that has released phosphorus into the adjacent gas. This trapped gas is treated as a well-mixed reservoir of constant effective height ds at fixed temperature, with no resupply. It holds n phosphorus atoms per unit volume, with n = ns at time t = 0. Atoms escape to a phosphorus-free main stream at the rate n·ds/ts per unit area, where ts is the escape time. The layer grows at the constant rate vs and buries phosphorus at the concentration Ks·n, where Ks is the constant solid-to-gas concentration ratio. The assumed balance per unit area is ds·dn/dt = −(vs·Ks + ds/ts)·n. During a pause before growth the burial term is absent. The time t counts from the start of growth or of the pause, respectively. All parameters are positive.
-/

open Real

namespace DepletionOfTrappedPhosphorusInSilicon

/-- During growth, the gas concentration n(t) = ns·exp(−vs·t·(Ks/ds + 1/(vs·ts))) satisfies the balance with burial and escape, ds·dn/dt = −(vs·Ks + ds/ts)·n, for t > 0. -/
theorem exponential_decay_satisfies_burial_and_escape_balance (t Ks ds vs ts ns : ℝ) (ht : 0 < t) (hKs : 0 < Ks) (hds : 0 < ds) (hvs : 0 < vs)
    (hts : 0 < ts) (hns : 0 < ns) :
    ds * deriv (fun t ↦ ns * exp ((-vs) * t * (Ks / ds + 1 / (vs * ts)))) t = (-(vs * Ks + ds / ts)) * ns * exp ((-vs) * t * (Ks / ds + 1 / (vs * ts))) := by
  have hder : HasDerivAt (fun t ↦ ns * exp ((-vs) * t * (Ks / ds + 1 / (vs * ts)))) _ t :=
    (((hasDerivAt_id' _).const_mul (-vs)).mul_const (Ks / ds + 1 / (vs * ts))).exp.const_mul ns
  rw [hder.deriv]
  field_simp

/-- During a pause without growth, the gas concentration n(t) = ns·exp(−t/ts) satisfies the balance with escape alone, ds·dn/dt = −(ds/ts)·n, for t > 0. -/
theorem exponential_decay_satisfies_escape_only_balance (t ds ts ns : ℝ) (ht : 0 < t) (hds : 0 < ds) (hts : 0 < ts) (hns : 0 < ns) :
    ds * deriv (fun t ↦ ns * exp ((-t) / ts)) t = (-(ds / ts)) * ns * exp ((-t) / ts) := by
  have hder : HasDerivAt (fun t ↦ ns * exp ((-t) / ts)) _ t :=
    ((hasDerivAt_id' _).fun_neg.div_const ts).exp.const_mul ns
  rw [hder.deriv]
  ring

end DepletionOfTrappedPhosphorusInSilicon
